import Mathlib

/-!
# Slopes of the diffraction size coefficient of a columnar film with random interruptions

A strain-free film of thickness t scatters kinematically and without absorption. Each line along the film normal is cut at Poisson-distributed points at a rate 1/λ, and each cut starts a new crystallite with the same orientation and a random phase. Column lengths are treated as continuous. The diffraction line profile is the cosine transform of the size coefficient A(L), where L is the separation of two planes along the normal.

In the theorems, x = t/λ > 0 is the mean number of cuts per line and u = L/t is the separation in units of the thickness. The model gives A = (1 − u)·exp(−x·u) for 0 ≤ u ≤ 1 and zero beyond; this form is taken as given. Derivatives are those of this expression with respect to u, so they equal t·dA/dL, from the right at u = 0 and from the left at u = 1.
-/

open Real

namespace SlopesOfTheDiffractionSizeCoefficient

/-- At zero separation, u = 0, the size coefficient (1 − u)·exp(−x·u) has slope −(1 + x) with respect to u. -/
theorem size_coefficient_slope_at_zero_separation (x : ℝ) (hx : 0 < x) :
    deriv (fun u ↦ (1 - u) * exp ((-x) * u)) 0 = -(1 + x) := by
  have hder : HasDerivAt (fun u ↦ (1 - u) * exp ((-x) * u)) _ 0 :=
    ((hasDerivAt_id' _).const_sub 1).fun_mul ((hasDerivAt_id' _).const_mul (-x)).exp
  rw [hder.deriv]
  simp
  ring

/-- At a separation equal to the film thickness, u = 1, the expression (1 − u)·exp(−x·u) for the size coefficient has slope −exp(−x) with respect to u. -/
theorem size_coefficient_slope_at_film_thickness (x : ℝ) (hx : 0 < x) :
    deriv (fun u ↦ (1 - u) * exp ((-x) * u)) 1 = -exp (-x) := by
  have hder : HasDerivAt (fun u ↦ (1 - u) * exp ((-x) * u)) _ 1 :=
    ((hasDerivAt_id' _).const_sub 1).fun_mul ((hasDerivAt_id' _).const_mul (-x)).exp
  rw [hder.deriv]
  ring

end SlopesOfTheDiffractionSizeCoefficient
